import Mathlib

/-!
# Log-log slope of Preston's polishing law with a chemical offset

In polishing with a slurry at fixed speed V, the removal rate RR is assumed to follow Preston's law with a chemical offset, RR = kVp + R₀. Here p > 0 is the pressure, and the Preston coefficient k, the speed V and the offset rate R₀ are positive constants. With b = R₀/(kV) > 0, the offset expressed as a pressure, the law reads RR = kV(p + b). In the theorems, log is the natural logarithm, and p times the derivative with respect to p is the derivative with respect to ln p. The constant factor kV drops out of the logarithmic derivative, so the local log-log slope s = d ln RR / d ln p equals p · d ln(p + b)/dp.
-/

open Real

namespace LogLogSlopeOfPrestonS

/-- For positive pressure p and positive offset b, the local log-log slope of the removal rate, s = p · d ln(p + b)/dp, equals p/(p + b). -/
theorem local_log_log_slope_with_offset (p b : ℝ) (hp : 0 < p) (hb : 0 < b) :
    p * deriv (fun p ↦ log (p + b)) p = p / (p + b) := by
  have hder : HasDerivAt (fun p ↦ log (p + b)) _ p :=
    ((hasDerivAt_id' _).add_const b).log (by positivity)
  rw [hder.deriv]
  ring

/-- For positive pressure p and positive offset b, the derivative of the local slope s = p/(p + b) with respect to ln p is p · ds/dp = s(1 − s). -/
theorem derivative_of_local_slope_wrt_log_pressure (p b : ℝ) (hp : 0 < p) (hb : 0 < b) :
    p * deriv (fun p ↦ p / (p + b)) p = p / (p + b) * (1 - p / (p + b)) := by
  have hder : HasDerivAt (fun p ↦ p / (p + b)) _ p :=
    (hasDerivAt_id' _).fun_div ((hasDerivAt_id' _).add_const b) (by positivity)
  rw [hder.deriv]
  field_simp

end LogLogSlopeOfPrestonS
